import Mathlib

/-!
# Diffusion-controlled growth of silicide precipitates in silicon

At fixed temperature, metal in supersaturated silicon diffuses with diffusivity dd to nn equal spherical silicide precipitates per unit volume. Each grows from zero radius to the final radius af inside its own, much larger, closed cell. The dissolved concentration at the interface equals the solubility; dl is the silicide's metal concentration minus the solubility. The precipitate radius is a, x = a/af, and W = x³ is the precipitated fraction.

The following relations are taken as given. At fixed radius, the excess concentration over the solubility has diffusion modes sin(lam·(rho − a))/rho, where rho is the distance from the centre and lam the wavenumber. Metal conservation gives the mean dissolved excess ū = (4π/3)·nn·dl·(af³ − a³). Quasi-steady diffusion gives, to leading order, the current I = 4π·dd·a·ū into one precipitate, whose radius grows at the rate I/(4π·a²·dl).
-/

open Real

namespace DiffusionControlledGrowthOfSilicidePrecipitates

/-- For positive rho, a and lam, rho² times the derivative of the mode sin(lam·(rho − a))/rho with respect to rho equals lam·rho·cos(lam·(rho − a)) − sin(lam·(rho − a)). -/
theorem diffusion_mode_radial_derivative (rho a lam : ℝ) (hrho : 0 < rho) (ha : 0 < a) (hlam : 0 < lam) :
    rho ^ 2 * deriv (fun rho ↦ sin (lam * (rho - a)) / rho) rho = lam * rho * cos (lam * (rho - a)) - sin (lam * (rho - a)) := by
  have hder : HasDerivAt (fun rho ↦ sin (lam * (rho - a)) / rho) _ rho :=
    (((hasDerivAt_id' _).sub_const a).const_mul lam).sin.fun_div (hasDerivAt_id' _) (by positivity)
  rw [hder.deriv]
  field_simp

/-- For positive af, dd, nn, dl and x, the derivative of the precipitated fraction (a/af)³ with respect to a, times the radial growth rate I/(4π·a²·dl), both taken at a = af·x, equals 4π·nn·dd·af·x·(1 − x³). With W = x³, this is the growth-law rate 4π·nn·dd·af·W^(1/3)·(1 − W). -/
theorem precipitation_rate_from_quasi_steady_current (af dd nn dl x : ℝ) (haf : 0 < af) (hdd : 0 < dd) (hnn : 0 < nn) (hdl : 0 < dl)
    (hx : 0 < x) :
    deriv (fun a ↦ (a / af) ^ 3) (af * x) * (4 * π * dd * (af * x) * (4 * π * nn * af ^ 3 * dl / 3 - 4 * π * nn * (af * x) ^ 3 * dl / 3) / (4 * π * (af * x) ^ 2 * dl)) = 4 * π * nn * dd * af * x * (1 - x ^ 3) := by
  have hder : HasDerivAt (fun a ↦ (a / af) ^ 3) _ (af * x) :=
    ((hasDerivAt_id' _).div_const af).fun_pow 3
  rw [hder.deriv]
  field_simp
  ring

/-- For x > 0, the term 3x/(1 + x + x²), which arises in integrating the growth law, equals (3/2)·(2x + 1)/(1 + x + x²) minus (3/2)/((x + 1/2)² + 3/4). -/
theorem growth_time_integrand_term_split (x : ℝ) (hx : 0 < x) :
    3 * x / (1 + x + x ^ 2) = 3 / 2 * (2 * x + 1) / (1 + x + x ^ 2) - 3 / 2 / ((x + 1 / 2) ^ 2 + 3 / 4) := by
  ring

end DiffusionControlledGrowthOfSilicidePrecipitates
